import Mathlib

/-!
# Electron flights across minigaps in a 6H-SiC stack

An electron moves along the c axis of a 6H-SiC stack, in a one-dimensional model with minigaps at equally spaced Bragg planes. Near a plane at wavevector kk, the two coupled waves have wavevectors kap + kk and kap − kk, where kap is the offset from the plane. hb is the reduced Planck constant and mm the axial mass.

In a constant field, the electron must cross two minigaps to reach the ionisation threshold. P1 and P2 are the single-pass probabilities of crossing the first and the second. Collisions occur at a constant rate, reflected electrons may return, and probabilities add. The minigaps then change the probability of reaching threshold without a collision by the factor P1·P2/Δ(x), with Δ(x) = 1 − (1 − P1)(2 − P2)x + (1 − P2)(1 − 2P1)x². Here x is the square of the probability of no collision while the wavevector grows by one plane spacing.
-/

open Real

namespace ElectronFlightsAcrossMinigapsInA

/-- The kinetic energies of the two waves differ by 2·hb·v·kap, where v = hb·kk/mm is the free-electron velocity at the Bragg plane. -/
theorem kinetic_energy_difference_near_bragg_plane (kap kk hb mm : ℝ) (hkap : 0 < kap) (hkk : 0 < kk) (hhb : 0 < hb) (hmm : 0 < mm) :
    hb ^ 2 * (kap + kk) ^ 2 / (2 * mm) - hb ^ 2 * (kap - kk) ^ 2 / (2 * mm) = 2 * hb * (hb * kk / mm) * kap := by
  ring

/-- At x = 1, the denominator Δ equals the product P1·P2 of the two single-pass crossing probabilities. -/
theorem return_denominator_at_one_eq_crossing_product (P1 P2 : ℝ) (hP1 : 0 < P1) (hP2 : 0 < P2) :
    1 - (1 - P1) * (2 - P2) * 1 + (1 - P2) * (1 - 2 * P1) * 1 ^ 2 = P1 * P2 := by
  ring

/-- The derivative of the denominator Δ with respect to x, taken at x = 1, is −(1 − P1)·P2 − 2(1 − P2)·P1. -/
theorem deriv_return_denominator_at_one (P1 P2 : ℝ) (hP1 : 0 < P1) (hP2 : 0 < P2) :
    deriv (fun x ↦ 1 - (1 - P1) * (2 - P2) * x + (1 - P2) * (1 - 2 * P1) * x ^ 2) 1 = (-(1 - P1)) * P2 - 2 * (1 - P2) * P1 := by
  have hder : HasDerivAt (fun x ↦ 1 - (1 - P1) * (2 - P2) * x + (1 - P2) * (1 - 2 * P1) * x ^ 2) _ 1 :=
    (((hasDerivAt_id' _).const_mul ((1 - P1) * (2 - P2))).const_sub 1).fun_add (((hasDerivAt_id' _).fun_pow 2).const_mul ((1 - P2) * (1 - 2 * P1)))
  rw [hder.deriv]
  ring

end ElectronFlightsAcrossMinigapsInA
